import Mathlib

/-!
# Two-level defects in an amorphous Al₂O₃ barrier: mean energy and tunnelling weight

The defects of an amorphous Al₂O₃ tunnel barrier are modelled as independent two-level systems, weakly coupled to the lattice. Each has levels ±E/2 with a temperature-independent splitting E, written en. The variable tt is the thermal energy kT, with k the Boltzmann constant and T the temperature. One defect has the canonical partition function Z = 2 cosh(en/(2·tt)) and the mean energy U = tt² ∂(ln Z)/∂tt.

In the tunnelling model a defect is a double well with asymmetry Δ and tunnelling energy Δ₀, so that E = √(Δ² + Δ₀²). The variable r is Δ₀²/E². The number of defects per volume is taken as P(E) dΔ dΔ₀/Δ₀, with P(E) the tunnelling-model density; this equals ½ P(E) dE dr/(r√(1 − r)). The weight 1/(r√(1 − r)) therefore enters the integral over r in the time-dependent heat capacity.
-/

open Real

namespace TwoLevelDefectsInAnAmorphous

/-- For positive splitting en and positive thermal energy tt, the mean energy of a two-level defect, tt² times the derivative of ln(2 cosh(en/(2·tt))) with respect to tt, equals −(en/2) tanh(en/(2·tt)). -/
theorem two_level_mean_energy_eq_neg_half_splitting_mul_tanh (en tt : ℝ) (hen : 0 < en) (htt : 0 < tt) :
    tt ^ 2 * deriv (fun tt ↦ log (2 * cosh (en / (2 * tt)))) tt = (-en) / 2 * tanh (en / (2 * tt)) := by
  have hder : HasDerivAt (fun tt ↦ log (2 * cosh (en / (2 * tt)))) _ tt :=
    (((hasDerivAt_const _ en).fun_div ((hasDerivAt_id' _).const_mul 2) (by positivity)).cosh.const_mul 2).log (by positivity)
  rw [hder.deriv]
  simp only [Real.sinh_eq, Real.cosh_eq, Real.tanh_eq_sinh_div_cosh]
  field_simp
  ring

/-- For 0 < r < 1, the tunnelling-model weight 1/(r√(1 − r)) is the sum of 1/r and 1/(√(1 − r)·(1 + √(1 − r))). -/
theorem tunnelling_weight_eq_inv_add_remainder (r : ℝ) (hr : 0 < r) (hne : r * √(1 - r) ≠ 0) (hne1 : √(1 - r) * (1 + √(1 - r)) ≠ 0) :
    1 / (r * √(1 - r)) = 1 / r + 1 / (√(1 - r) * (1 + √(1 - r))) := by
  grind

end TwoLevelDefectsInAnAmorphous
